import Mathlib

/-!
# Addition and removal energies of a 4f shell in the atomic limit

An isolated 4f shell has seven degenerate orbitals, no hopping to neighbours and no spin–orbit coupling. Its states are single determinants with p spin-up and q spin-down electrons, spin up being the majority spin. Each electron has the orbital energy ep. Pair energies are replaced by their averages: a pair with opposite spins costs u and a pair with parallel spins costs u − j, where j is the averaged exchange energy. The quantities ep, u and j are taken as positive.

The total number of electrons is n. Elow is the energy of the shell when all n spins are parallel (n ≤ 7), and Ehigh is its energy with seven spin-up and n − 7 spin-down electrons (n ≥ 7).
-/

open Real

namespace AdditionAndRemovalEnergiesOfA

/-- The number of parallel-spin pairs among p spin-up and q spin-down electrons can be written in terms of the total number p + q and the spin polarisation p − q. -/
theorem parallel_pairs_from_electron_number_and_polarisation (p q : ℝ) (hp : 0 < p) (hq : 0 < q) :
    (p * (p - 1) + q * (q - 1)) / 2 = ((p + q) ^ 2 + (p - q) ^ 2 - 2 * (p + q)) / 4 := by
  ring

/-- Adding the orbital and pair energies of n spin-up electrons and no spin-down electrons gives Elow. -/
theorem energy_of_fully_polarised_shell (ep u j n Elow : ℝ) (hep : 0 < ep) (hu : 0 < u) (hj : 0 < j) (hn : 0 < n)
    (eElow : Elow = ep * n + u * n * (n - 1) / 2 - j * n * (n - 1) / 2) :
    ep * (n + 0) + u * n * 0 + (u - j) * (n * (n - 1) + 0 * (0 - 1)) / 2 = Elow := by
  subst eElow
  ring

/-- Adding the orbital and pair energies of seven spin-up and n − 7 spin-down electrons gives Ehigh. -/
theorem energy_with_seven_majority_electrons (ep u j n Ehigh : ℝ) (hep : 0 < ep) (hu : 0 < u) (hj : 0 < j) (hn : 0 < n)
    (eEhigh : Ehigh = ep * n + u * n * (n - 1) / 2 - j * (21 + (n - 7) * (n - 8) / 2)) :
    ep * (7 + (n - 7)) + u * 7 * (n - 7) + (u - j) * (7 * (7 - 1) + (n - 7) * (n - 7 - 1)) / 2 = Ehigh := by
  subst eEhigh
  ring

/-- With all spins parallel, the energies of the shell with n and with n − 1 electrons differ by ep + (n − 1)(u − j). -/
theorem removal_level_up_to_half_filling (ep u j n Elow : ℝ) (hep : 0 < ep) (hu : 0 < u) (hj : 0 < j) (hn : 0 < n)
    (eElow : Elow = ep * n + u * n * (n - 1) / 2 - j * n * (n - 1) / 2) :
    Elow - (ep * (n - 1) + u * (n - 1) * (n - 1 - 1) / 2 - j * (n - 1) * (n - 1 - 1) / 2) = ep + (n - 1) * (u - j) := by
  subst eElow
  ring

/-- With seven spin-up electrons and the rest spin-down, the energies of the shell with n and with n − 1 electrons differ by ep + (n − 1)u − (n − 8)j. -/
theorem removal_level_above_half_filling (ep u j n Ehigh : ℝ) (hep : 0 < ep) (hu : 0 < u) (hj : 0 < j) (hn : 0 < n)
    (eEhigh : Ehigh = ep * n + u * n * (n - 1) / 2 - j * (21 + (n - 7) * (n - 8) / 2)) :
    Ehigh - (ep * (n - 1) + u * (n - 1) * (n - 1 - 1) / 2 - j * (21 + (n - 1 - 7) * (n - 1 - 8) / 2)) = ep + (n - 1) * u - (n - 8) * j := by
  subst eEhigh
  ring

/-- If all spins are parallel at n − 1, n and n + 1 electrons, the energies at n + 1 and n − 1 together exceed twice the energy at n by u − j. -/
theorem gap_below_half_filling (ep u j n Elow : ℝ) (hep : 0 < ep) (hu : 0 < u) (hj : 0 < j) (hn : 0 < n)
    (eElow : Elow = ep * n + u * n * (n - 1) / 2 - j * n * (n - 1) / 2) :
    ep * (n + 1) + u * (n + 1) * (n + 1 - 1) / 2 - j * (n + 1) * (n + 1 - 1) / 2 + (ep * (n - 1) + u * (n - 1) * (n - 1 - 1) / 2 - j * (n - 1) * (n - 1 - 1) / 2) - 2 * Elow = u - j := by
  subst eElow
  ring

/-- If the shell holds seven spin-up electrons at n − 1, n and n + 1 electrons alike, the energies at n + 1 and n − 1 together exceed twice the energy at n by u − j. -/
theorem gap_above_half_filling (ep u j n Ehigh : ℝ) (hep : 0 < ep) (hu : 0 < u) (hj : 0 < j) (hn : 0 < n)
    (eEhigh : Ehigh = ep * n + u * n * (n - 1) / 2 - j * (21 + (n - 7) * (n - 8) / 2)) :
    ep * (n + 1) + u * (n + 1) * (n + 1 - 1) / 2 - j * (21 + (n + 1 - 7) * (n + 1 - 8) / 2) + (ep * (n - 1) + u * (n - 1) * (n - 1 - 1) / 2 - j * (21 + (n - 1 - 7) * (n - 1 - 8) / 2)) - 2 * Ehigh = u - j := by
  subst eEhigh
  ring

/-- For the half-filled shell with seven parallel spins, the gap between adding a spin-down electron and removing a spin-up electron is u + 6j. -/
theorem gap_at_half_filling (ep u j : ℝ) (hep : 0 < ep) (hu : 0 < u) (hj : 0 < j) :
    ep * (7 + 1) + u * 7 * 1 + (u - j) * (7 * (7 - 1) + 1 * (1 - 1)) / 2 + (ep * (6 + 0) + u * 6 * 0 + (u - j) * (6 * (6 - 1) + 0 * (0 - 1)) / 2) - 2 * (ep * (7 + 0) + u * 7 * 0 + (u - j) * (7 * (7 - 1) + 0 * (0 - 1)) / 2) = u + 6 * j := by
  ring

/-- The shell with seven spin-up electrons and one spin-down electron lies ep + 7u − 6j higher in energy than the shell with one spin-up electron fewer. -/
theorem majority_removal_level_of_f8 (ep u j : ℝ) (hep : 0 < ep) (hu : 0 < u) (hj : 0 < j) :
    ep * (7 + 1) + u * 7 * 1 + (u - j) * (7 * (7 - 1) + 1 * (1 - 1)) / 2 - (ep * (6 + 1) + u * 6 * 1 + (u - j) * (6 * (6 - 1) + 1 * (1 - 1)) / 2) = ep + 7 * u - 6 * j := by
  ring

end AdditionAndRemovalEnergiesOfA
